import Mathlib

/-!
# Steps in the Coulson integral for the Hückel π energy

In Hückel theory a conjugated carbon skeleton with adjacency matrix A has orbital energies α + βx, where x is an eigenvalue of A, α is the common site energy and β < 0 the common bond element. The characteristic polynomial is P(z) = det(z·1 − A), with z a dimensionless variable. Coulson's formula writes the sum of the absolute eigenvalues as an integral along the imaginary axis z = iy, with y real. Each nonzero eigenvalue contributes x²/(x² + y²) to the real part of the integrand, and ½ ln(1 + x²/y²) to its logarithmic form.

For an alternant (bipartite) skeleton of four sites, P(z) = z⁴ − bz² + w², where b is the number of bonds and w is the nonnegative square root of the constant term. Write Q(y) = P(iy) = y⁴ + by² + w². Butadiene has b = 3 and w = 1.
-/

open Real

namespace StepsInTheCoulsonIntegralFor

/-- For a positive eigenvalue x and y > 0, −y times the derivative of ½ ln(1 + x²/y²) with respect to y equals the Lorentzian x²/(x² + y²). -/
theorem neg_y_mul_deriv_log_term_eq_lorentzian (y x : ℝ) (hy : 0 < y) (hx : 0 < x) :
    (-y) * deriv (fun y ↦ log (1 + x ^ 2 / y ^ 2) / 2) y = x ^ 2 / (x ^ 2 + y ^ 2) := by
  have hder : HasDerivAt (fun y ↦ log (1 + x ^ 2 / y ^ 2) / 2) _ y :=
    ((((hasDerivAt_const _ (x ^ 2)).fun_div ((hasDerivAt_id' _).fun_pow 2) (by positivity)).const_add 1).log (by positivity)).div_const 2
  rw [hder.deriv]
  field_simp
  ring

/-- For positive y, b and w, the four-site polynomial Q(y) = y⁴ + by² + w² satisfies Q(w/y) = w²Q(y)/y⁴. -/
theorem four_site_polynomial_under_inversion (y b w : ℝ) (hy : 0 < y) (hb : 0 < b) (hw : 0 < w) :
    (w / y) ^ 4 + b * (w / y) ^ 2 + w ^ 2 = w ^ 2 * (y ^ 4 + b * y ^ 2 + w ^ 2) / y ^ 4 := by
  field_simp
  ring

/-- For positive y, b and w, the four-site polynomial satisfies Q(y)/y² = (y − w/y)² + b + 2w. -/
theorem four_site_polynomial_div_y_sq_completed_square (y b w : ℝ) (hy : 0 < y) (hb : 0 < b) (hw : 0 < w) :
    (y ^ 4 + b * y ^ 2 + w ^ 2) / y ^ 2 = (y - w / y) ^ 2 + b + 2 * w := by
  field_simp
  ring

/-- For real z, the characteristic polynomial of butadiene, z⁴ − 3z² + 1, is the product of z² − z − 1 and z² + z − 1. -/
theorem butadiene_characteristic_polynomial_factorisation (z : ℝ) :
    (z ^ 2 - z - 1) * (z ^ 2 + z - 1) = z ^ 4 - 3 * z ^ 2 + 1 := by
  ring

end StepsInTheCoulsonIntegralFor
